import Mathlib

/-!
# Switched capacitance of a hierarchical bit line

A static memory column with N rows is divided into equal segments of m rows. Each segment has a local bit line, which one switch joins to a global bit line running past all rows. During an access only the selected segment's switch is on, and an off switch isolates its local line completely. The selected local line and the global line move by the same voltage swing.

cl is the capacitance of one row on a local line (access-transistor junction plus local wire), s the capacitance that one switch places on the global line through its global terminal, on or off, and w the capacitance of the global wire per row. All three are constant and independent of m. The switched capacitance is m·cl + N·s/m + N·w, without the additional load of the switch that is on. a and b are two values of the segment length m. Segment lengths and N are treated as positive real numbers.
-/

open Real

namespace SwitchedCapacitanceOfAHierarchicalBit

/-- The derivative of the switched capacitance with respect to the segment length m is cl − N·s/m². -/
theorem deriv_switched_capacitance_segment_length (m N cl s w : ℝ) (hm : 0 < m) (hN : 0 < N) (hcl : 0 < cl) (hs : 0 < s) (hw : 0 < w) :
    deriv (fun m ↦ m * cl + N * s / m + N * w) m = cl - N * s / m ^ 2 := by
  have hder : HasDerivAt (fun m ↦ m * cl + N * s / m + N * w) _ m :=
    (((hasDerivAt_id' _).mul_const cl).fun_add ((hasDerivAt_const _ (N * s)).fun_div (hasDerivAt_id' _) (by positivity))).add_const (N * w)
  rw [hder.deriv]
  ring

/-- The switched capacitance at segment length b minus that at segment length a equals (b − a)·(cl − N·s/(a·b)). -/
theorem switched_capacitance_difference_two_segment_lengths (N cl s w a b : ℝ) (hN : 0 < N) (hcl : 0 < cl) (hs : 0 < s) (hw : 0 < w) (ha : 0 < a)
    (hb : 0 < b) :
    b * cl + N * s / b + N * w - (a * cl + N * s / a + N * w) = (b - a) * (cl - N * s / (a * b)) := by
  field_simp
  ring

end SwitchedCapacitanceOfAHierarchicalBit
